import Mathlib

/-!
# Elastic relaxation energies of a point defect in a periodic supercell

A point defect sits in a periodic supercell of volume Om, filled with an isotropic linear elastic medium. It acts on the medium through a fixed isotropic elastic dipole Ps, which is minus the derivative of the energy with respect to a normal strain at zero mean strain. Ps is taken as positive, so the defect pushes the lattice outward. Ks is the bulk modulus and Gs the shear modulus; the longitudinal modulus is Ks + 4·Gs/3, also written Ms.

For a single wave, the dipole is spread over a normalised Gaussian centred at x = 0. The displacement is Am·sin(kq·x) along x, with amplitude Am, wavelength L and wave number kq = 2π/L. gf is the Fourier transform of the Gaussian at kq.
-/

open Real

namespace ElasticRelaxationEnergiesOfAPoint

/-- For a longitudinal wave of amplitude 2·Ps·gf/(Ms·kq·Om), the elastic energy plus the coupling to the smeared dipole equals −Ps²·gf²/(Ms·Om). -/
theorem longitudinal_wave_energy_at_given_amplitude (Ms Ps Om L gf kq Am : ℝ) (hMs : 0 < Ms) (hPs : 0 < Ps) (hOm : 0 < Om) (hL : 0 < L)
    (hgf : 0 < gf) (ekq : kq = 2 * π / L) (eAm : Am = 2 * Ps * gf / (Ms * kq * Om)) :
    Ms * Am ^ 2 * (2 * π / L) ^ 2 * Om / 4 - Ps * gf * Am * (2 * π / L) = (-Ps ^ 2) * gf ^ 2 / (Ms * Om) := by
  subst eAm ekq
  field_simp
  ring

/-- When the cell strains equally along all three axes with relative volume change Ps/(Ks·Om), its energy changes by −Ps²/(2·Ks·Om). -/
theorem energy_change_at_isotropic_strain (Ks Gs Ps Om : ℝ) (hKs : 0 < Ks) (hGs : 0 < Gs) (hPs : 0 < Ps) (hOm : 0 < Om) :
    (-Ps) * (Ps / (Ks * Om)) + Om * ((Ks - 2 * Gs / 3) * (Ps / (Ks * Om)) ^ 2 / 2 + 3 * Gs * (Ps / (Ks * Om) / 3) ^ 2) = (-Ps ^ 2) / (2 * Ks * Om) := by
  field_simp
  ring

/-- The reciprocal of the longitudinal modulus minus the reciprocal of the bulk modulus equals −(4·Gs/3) divided by the product of the two moduli. -/
theorem inverse_longitudinal_modulus_sub_inverse_bulk_modulus (Ks Gs : ℝ) (hKs : 0 < Ks) (hGs : 0 < Gs) :
    1 / (Ks + 4 * Gs / 3) - 1 / Ks = (-(4 * Gs / 3)) / (Ks * (Ks + 4 * Gs / 3)) := by
  field_simp
  ring

/-- When the cell strains by Ps/((Ks + 4·Gs/3)·Om) along one axis with its lateral dimensions held, its energy changes by −Ps²/(2·Om·(Ks + 4·Gs/3)). -/
theorem energy_change_at_uniaxial_strain (Ks Gs Ps Om : ℝ) (hKs : 0 < Ks) (hGs : 0 < Gs) (hPs : 0 < Ps) (hOm : 0 < Om) :
    (-Ps) * (Ps / ((Ks + 4 * Gs / 3) * Om)) + Om * ((Ks - 2 * Gs / 3) * (Ps / ((Ks + 4 * Gs / 3) * Om)) ^ 2 / 2 + Gs * (Ps / ((Ks + 4 * Gs / 3) * Om)) ^ 2) = (-Ps ^ 2) / (2 * Om * (Ks + 4 * Gs / 3)) := by
  field_simp
  ring

end ElasticRelaxationEnergiesOfAPoint
